import Mathlib

/-!
# Steady covariances and feedback energy of a continuously measured trapped particle

A particle (mass ms, angular trap frequency w, position x, momentum p) is continuously measured; its conditional state is Gaussian. Kk is measurement strength plus thermal decoherence strength, et the effective efficiency, hb = ħ. The position record's noise intensity is 1/lam, with lam = 8·et·Kk; Dd or Ds, equal to 2·hb²·Kk, is the momentum variance's diffusive growth rate. The position variance vx, momentum variance vp and symmetrized covariance cv have determinant det0 and time derivatives dvx, dvp, dcv, given by assumed Riccati equations. Their steady values are sx, sp, sc, with gg = lam·sx and Om2 = w² + gg²/4. Under the feedback force −Gm·(mean momentum), Emean is the record-averaged stationary energy of the means; its formula is assumed. In a time slice of length dl, reading rr acts through an operator proportional to exp[−lam·dl·(x − rr)²/4]; x ± xi/2 are the density matrix's arguments.
-/

open Real

namespace SteadyCovariancesAndFeedbackEnergyOf

/-- Under the Riccati equations, the rate of change of the covariance determinant, vp·dvx + vx·dvp − 2·cv·dcv, equals vx·(Dd − lam·det0). The terms containing the mass and the trap frequency cancel. -/
theorem covariance_determinant_rate (ms w lam Dd vx vp cv dcv det0 dvp dvx : ℝ) (hms : 0 < ms) (hw : 0 < w) (hlam : 0 < lam)
    (hDd : 0 < Dd) (hvx : 0 < vx) (hvp : 0 < vp) (hcv : 0 < cv)
    (edcv : dcv = vp / ms - ms * w ^ 2 * vx - lam * vx * cv)
    (edet0 : det0 = vx * vp - cv ^ 2)
    (edvp : dvp = (-2) * ms * w ^ 2 * cv + Dd - lam * cv ^ 2)
    (edvx : dvx = 2 * cv / ms - lam * vx ^ 2) :
    vp * dvx + vx * dvp - 2 * cv * dcv = vx * (Dd - lam * det0) := by
  subst edvx edvp edet0 edcv
  ring

/-- The ratio of the momentum diffusion rate 2·hb²·Kk to the measurement coefficient lam = 8·et·Kk equals hb²/(4·et). -/
theorem diffusion_over_measurement_rate (hb Kk et : ℝ) (hhb : 0 < hb) (hKk : 0 < Kk) (het : 0 < et) :
    2 * hb ^ 2 * Kk / (8 * et * Kk) = hb ^ 2 / (4 * et) := by
  field_simp
  ring

/-- The values sx = gg/lam and sc = ms·gg²/(2·lam) satisfy 2·sc/ms = lam·sx², the stationarity condition for the position variance. -/
theorem steady_values_make_position_variance_stationary (ms lam gg sc sx : ℝ) (hms : 0 < ms) (hlam : 0 < lam) (hgg : 0 < gg)
    (esc : sc = ms * gg ^ 2 / (2 * lam)) (esx : sx = gg / lam) :
    2 * sc / ms = lam * sx ^ 2 := by
  subst esx esc
  field_simp

/-- With sx = gg/lam, sc = ms·gg²/(2·lam) and sp = ms²·gg·(w² + gg²/2)/lam, the stationarity condition for the position–momentum covariance holds. -/
theorem steady_values_make_covariance_stationary (ms w lam gg sc sp sx : ℝ) (hms : 0 < ms) (hw : 0 < w) (hlam : 0 < lam) (hgg : 0 < gg)
    (esc : sc = ms * gg ^ 2 / (2 * lam))
    (esp : sp = ms ^ 2 * gg * (w ^ 2 + gg ^ 2 / 2) / lam) (esx : sx = gg / lam) :
    sp / ms = ms * w ^ 2 * sx + lam * sx * sc := by
  subst esx esp esc
  field_simp

/-- If gg satisfies Ds = ms²·gg²·Om2/lam, then sc = ms·gg²/(2·lam) satisfies 2·ms·w²·sc + lam·sc² = Ds, the stationarity condition for the momentum variance. -/
theorem steady_values_make_momentum_variance_stationary (ms w lam gg Om2 Ds sc : ℝ) (hms : 0 < ms) (hw : 0 < w) (hlam : 0 < lam) (hgg : 0 < gg)
    (eOm2 : Om2 = w ^ 2 + gg ^ 2 / 4) (eDs : Ds = ms ^ 2 * gg ^ 2 * Om2 / lam)
    (esc : sc = ms * gg ^ 2 / (2 * lam)) :
    2 * ms * w ^ 2 * sc + lam * sc ^ 2 = Ds := by
  subst esc eDs eOm2
  field_simp
  ring

/-- For the steady values, with Ds = ms²·gg²·Om2/lam, the covariance determinant sx·sp − sc² equals Ds/lam. -/
theorem steady_covariance_determinant (ms w lam gg Om2 Ds sc sp sx : ℝ) (hms : 0 < ms) (hw : 0 < w) (hlam : 0 < lam)
    (hgg : 0 < gg) (eOm2 : Om2 = w ^ 2 + gg ^ 2 / 4) (eDs : Ds = ms ^ 2 * gg ^ 2 * Om2 / lam)
    (esc : sc = ms * gg ^ 2 / (2 * lam))
    (esp : sp = ms ^ 2 * gg * (w ^ 2 + gg ^ 2 / 2) / lam) (esx : sx = gg / lam) :
    sx * sp - sc ^ 2 = Ds / lam := by
  subst esx esp esc eDs eOm2
  ring

/-- The kinetic plus potential energy carried by the steady variances, sp/(2·ms) + ms·w²·sx/2, equals ms·gg·Om2/lam. -/
theorem steady_covariance_energy (ms w lam gg Om2 sp sx : ℝ) (hms : 0 < ms) (hw : 0 < w) (hlam : 0 < lam) (hgg : 0 < gg)
    (eOm2 : Om2 = w ^ 2 + gg ^ 2 / 4) (esp : sp = ms ^ 2 * gg * (w ^ 2 + gg ^ 2 / 2) / lam)
    (esx : sx = gg / lam) :
    sp / (2 * ms) + ms * w ^ 2 * sx / 2 = ms * gg * Om2 / lam := by
  subst esx esp eOm2
  field_simp
  ring

/-- If Ds = ms²·gg²·Om2/lam, the square of the covariance energy ms·gg·Om2/lam equals Om2·Ds/lam. -/
theorem steady_covariance_energy_squared (ms w lam gg Om2 Ds : ℝ) (hms : 0 < ms) (hw : 0 < w) (hlam : 0 < lam) (hgg : 0 < gg)
    (eOm2 : Om2 = w ^ 2 + gg ^ 2 / 4) (eDs : Ds = ms ^ 2 * gg ^ 2 * Om2 / lam) :
    (ms * gg * Om2 / lam) ^ 2 = Om2 * Ds / lam := by
  subst eDs eOm2
  ring

/-- Given the formula for Emean at feedback gain Gm, the ratio of total energy to covariance energy, 1 + Emean/(ms·gg·Om2/lam), equals 1 + gg/(2·Gm) + gg·(Gm + gg)/(4·Om2). -/
theorem total_to_covariance_energy_ratio (ms w lam gg Gm Om2 Emean : ℝ) (hms : 0 < ms) (hw : 0 < w) (hlam : 0 < lam)
    (hgg : 0 < gg) (hGm : 0 < Gm) (eOm2 : Om2 = w ^ 2 + gg ^ 2 / 4)
    (eEmean : Emean = ms * gg ^ 2 / lam * (Om2 / (2 * Gm) + (Gm + gg) / 4)) :
    1 + Emean / (ms * gg * Om2 / lam) = 1 + gg / (2 * Gm) + gg * (Gm + gg) / (4 * Om2) := by
  subst eEmean eOm2
  field_simp
  ring

/-- The negated exponents of the measurement operator at x + xi/2 and x − xi/2 add up to a conditioning term lam·dl·(x − rr)²/2 and a decoherence term lam·dl·xi²/8. -/
theorem measurement_exponent_splits_into_conditioning_and_decoherence (x rr xi lam dl : ℝ) (hlam : 0 < lam) (hdl : 0 < dl) :
    lam * dl / 4 * ((x + xi / 2 - rr) ^ 2 + (x - xi / 2 - rr) ^ 2) = lam * dl / 2 * (x - rr) ^ 2 + lam * dl / 8 * xi ^ 2 := by
  ring

/-- With ẋ = p/ms, h = gg·ẋ − gg²·x/2 and ḣ = gg²·ẋ/2 − gg·(w² + gg²/2)·x, the boundary expression ms²·(h·ẋ − ḣ·x) of the minimising path's action equals gg·[p² − ms·gg·x·p + ms²·(w² + gg²/2)·x²]. -/
theorem action_boundary_term_as_quadratic_form (x p ms w gg : ℝ) (hms : 0 < ms) (hw : 0 < w) (hgg : 0 < gg) :
    ms ^ 2 * ((gg * p / ms - gg ^ 2 * x / 2) * p / ms - (gg ^ 2 * p / (2 * ms) - gg * (w ^ 2 + gg ^ 2 / 2) * x) * x) = gg * (p ^ 2 - ms * gg * x * p + ms ^ 2 * (w ^ 2 + gg ^ 2 / 2) * x ^ 2) := by
  field_simp
  ring

/-- The expression for the energy of the means obtained from noise spectra, ms·gg²/(4·Gm·lam)·[2·w² + gg²/4 + (Gm + gg/2)²], equals the one obtained from Itô calculus, Emean = (ms·gg²/lam)·[Om2/(2·Gm) + (Gm + gg)/4]. -/
theorem spectral_and_ito_energies_of_means_agree (ms w lam gg Gm Om2 Emean : ℝ) (hms : 0 < ms) (hw : 0 < w) (hlam : 0 < lam)
    (hgg : 0 < gg) (hGm : 0 < Gm) (eOm2 : Om2 = w ^ 2 + gg ^ 2 / 4)
    (eEmean : Emean = ms * gg ^ 2 / lam * (Om2 / (2 * Gm) + (Gm + gg) / 4)) :
    ms * gg ^ 2 / (4 * Gm * lam) * (2 * w ^ 2 + gg ^ 2 / 4 + (Gm + gg / 2) ^ 2) = Emean := by
  subst eEmean eOm2
  field_simp
  ring

end SteadyCovariancesAndFeedbackEnergyOf
